import Mathlib

/-!
# Focus shift from two sliding plates with complementary cubic profiles

A collimated beam, in surroundings of index 1, crosses two thin plates of refractive index n at the same transverse point (x, y), in the front focal plane of an ideal paraxial objective of focal length Fs. With the profile f(x, y) = xy² + x³/3 and amplitude A, the plates have thicknesses t₀ + A·f(x + d, y) and t₀ − A·f(x − d, y): the first has slid by d towards −x, the second by d towards +x. The profiles add the optical path W = (n − 1)A[f(x + d, y) − f(x − d, y)]. At a distance z beyond the back focal plane, the ray through (x, y) has x-coordinate X = Fs·∂W/∂x − z·x/Fs. Displacing both plates by s along +x replaces x by x − s in W. A, n and Fs are taken positive.
-/

open Real

namespace FocusShiftFromTwoSlidingPlates

/-- The profile of the first plate expands as f(x + d, y) = f(x, y) + d(x² + y²) + d²x + d³/3. -/
theorem cubic_profile_shifted_towards_negative_x (x y d : ℝ) :
    (x + d) * y ^ 2 + (x + d) ^ 3 / 3 = x * y ^ 2 + x ^ 3 / 3 + d * (x ^ 2 + y ^ 2) + d ^ 2 * x + d ^ 3 / 3 := by
  ring

/-- The profile of the second plate expands as f(x − d, y) = f(x, y) − d(x² + y²) + d²x − d³/3. -/
theorem cubic_profile_shifted_towards_positive_x (x y d : ℝ) :
    (x - d) * y ^ 2 + (x - d) ^ 3 / 3 = x * y ^ 2 + x ^ 3 / 3 - d * (x ^ 2 + y ^ 2) + d ^ 2 * x - d ^ 3 / 3 := by
  ring

/-- The optical path W added by the two profiles is the defocus term 2(n − 1)Ad(x² + y²) plus the term 2(n − 1)Ad³/3, which is constant across the beam. -/
theorem added_path_is_defocus_plus_constant (x y d A n W : ℝ) (hA : 0 < A) (hn : 0 < n)
    (eW : W = (n - 1) * A * ((x + d) * y ^ 2 + (x + d) ^ 3 / 3 - ((x - d) * y ^ 2 + (x - d) ^ 3 / 3))) :
    W = 2 * (n - 1) * A * d * (x ^ 2 + y ^ 2) + 2 * (n - 1) * A * d ^ 3 / 3 := by
  subst eW
  ring

/-- For every ray, Fs·∂W/∂x equals Δz·x/Fs with Δz = 4(n − 1)Ad·Fs². Its x-coordinate X is therefore zero at the signed distance Δz beyond the back focal plane. -/
theorem ray_x_coordinate_vanishes_at_shifted_focus (x y d A n Fs : ℝ) (hA : 0 < A) (hn : 0 < n) (hFs : 0 < Fs) :
    Fs * deriv (fun x ↦ (n - 1) * A * ((x + d) * y ^ 2 + (x + d) ^ 3 / 3 - ((x - d) * y ^ 2 + (x - d) ^ 3 / 3))) x = 4 * (n - 1) * A * d * Fs ^ 2 * x / Fs := by
  have hder : HasDerivAt (fun x ↦ (n - 1) * A * ((x + d) * y ^ 2 + (x + d) ^ 3 / 3 - ((x - d) * y ^ 2 + (x - d) ^ 3 / 3))) _ x :=
    (((((hasDerivAt_id' _).add_const d).mul_const (y ^ 2)).fun_add ((((hasDerivAt_id' _).add_const d).fun_pow 3).div_const 3)).fun_sub ((((hasDerivAt_id' _).sub_const d).mul_const (y ^ 2)).fun_add ((((hasDerivAt_id' _).sub_const d).fun_pow 3).div_const 3))).const_mul ((n - 1) * A)
  rw [hder.deriv]
  field_simp
  ring

/-- With both plates displaced by s along +x, every ray has the same x-coordinate X = −(s/Fs)·Δz at the signed distance Δz = 4(n − 1)Ad·Fs² beyond the back focal plane. -/
theorem ray_x_coordinate_at_focus_for_decentred_plates (x y d s A n Fs : ℝ) (hA : 0 < A) (hn : 0 < n) (hFs : 0 < Fs) :
    Fs * deriv (fun x ↦ (n - 1) * A * ((x - s + d) * y ^ 2 + (x - s + d) ^ 3 / 3 - ((x - s - d) * y ^ 2 + (x - s - d) ^ 3 / 3))) x - 4 * (n - 1) * A * d * Fs ^ 2 * x / Fs = (-(s / Fs)) * 4 * (n - 1) * A * d * Fs ^ 2 := by
  have hder : HasDerivAt (fun x ↦ (n - 1) * A * ((x - s + d) * y ^ 2 + (x - s + d) ^ 3 / 3 - ((x - s - d) * y ^ 2 + (x - s - d) ^ 3 / 3))) _ x :=
    ((((((hasDerivAt_id' _).sub_const s).add_const d).mul_const (y ^ 2)).fun_add (((((hasDerivAt_id' _).sub_const s).add_const d).fun_pow 3).div_const 3)).fun_sub (((((hasDerivAt_id' _).sub_const s).sub_const d).mul_const (y ^ 2)).fun_add (((((hasDerivAt_id' _).sub_const s).sub_const d).fun_pow 3).div_const 3))).const_mul ((n - 1) * A)
  rw [hder.deriv]
  field_simp
  ring

end FocusShiftFromTwoSlidingPlates
